import Mathlib

/-!
# Planes and edges in the shoulder erosion of an etched cap

The corner of a cap is etched. In cross-section, x runs inward from its vertical side and t is time. The surface height h is assumed to obey ∂h/∂t = −V(∂h/∂x), where the vertical etch speed V depends on slope alone. The plane of slope q starting through the corner has height q·x − V(q)·t. Va, Vb and Vq are the speeds at slopes a, b and q.

The model law is V(q) = vs·(1 + ep·f(q)), with vs the flat-top speed and ep the relative strength of the slope dependence. The smooth law takes f(q) = 4q²/(1 + q²)². The three-slope law joins (0, 0), (a, fa) and (1, 1) by straight segments, so fa = f(a) at the middle slope a. In the scaled coordinate x/(ep·vs·t), two planes meet at the slope of the corresponding chord of f.
-/

open Real

namespace PlanesAndEdgesInTheShoulder

/-- Under the smooth speed law, the plane q·x − V(q)·t of positive slope q satisfies the etch equation: its time derivative equals minus the speed V evaluated at its derivative with respect to x. -/
theorem plane_solves_etch_equation_for_smooth_law (q x t vs ep : ℝ) (hq : 0 < q) (hx : 0 < x) (ht : 0 < t) (hvs : 0 < vs) (hep : 0 < ep)
    (hne : (1 + (deriv (fun x ↦ q * x - vs * (1 + ep * 4 * q ^ 2 / (1 + q ^ 2) ^ 2) * t) x) ^ 2) ^ 2 ≠ 0) :
    deriv (fun t ↦ q * x - vs * (1 + ep * 4 * q ^ 2 / (1 + q ^ 2) ^ 2) * t) t = -(vs * (1 + ep * 4 * (deriv (fun x ↦ q * x - vs * (1 + ep * 4 * q ^ 2 / (1 + q ^ 2) ^ 2) * t) x) ^ 2 / (1 + (deriv (fun x ↦ q * x - vs * (1 + ep * 4 * q ^ 2 / (1 + q ^ 2) ^ 2) * t) x) ^ 2) ^ 2)) := by
  have hder1 : HasDerivAt (fun t ↦ q * x - vs * (1 + ep * 4 * q ^ 2 / (1 + q ^ 2) ^ 2) * t) _ t :=
    ((hasDerivAt_id' _).const_mul (vs * (1 + ep * 4 * q ^ 2 / (1 + q ^ 2) ^ 2))).const_sub (q * x)
  have hder2 : HasDerivAt (fun x ↦ q * x - vs * (1 + ep * 4 * q ^ 2 / (1 + q ^ 2) ^ 2) * t) _ x :=
    ((hasDerivAt_id' _).const_mul q).sub_const (vs * (1 + ep * 4 * q ^ 2 / (1 + q ^ 2) ^ 2) * t)
  rw [hder1.deriv, hder2.deriv]
  ring

/-- For distinct positive slopes a and b, and u = (Vb − Va)/(b − a), one has a·u − Va = b·u − Vb. That is, the two planes have the same height divided by t at x = u·t. -/
theorem two_planes_have_equal_height_at_edge (b Va Vb a : ℝ) (hb : 0 < b) (hVa : 0 < Va) (hVb : 0 < Vb) (ha : 0 < a) (hne : b - a ≠ 0) :
    a * (Vb - Va) / (b - a) - Va = b * (Vb - Va) / (b - a) - Vb := by
  field_simp
  ring

/-- At the edge x = u·t between the planes of slopes a and b, with u = (Vb − Va)/(b − a), the height of the plane of slope q minus that of the plane of slope a is t·(Va + (q − a)·u − Vq). The bracket is the value at q of the line through (a, Va) and (b, Vb), minus the speed Vq. -/
theorem plane_height_above_edge_eq_time_mul_chord_gap (q t b Va Vb Vq a : ℝ) (hq : 0 < q) (ht : 0 < t) (hb : 0 < b) (hVa : 0 < Va)
    (hVb : 0 < Vb) (hVq : 0 < Vq) (ha : 0 < a) (hne : b - a ≠ 0) :
    q * (t * (Vb - Va) / (b - a)) - Vq * t - (a * (t * (Vb - Va) / (b - a)) - Va * t) = t * (Va + (q - a) * (Vb - Va) / (b - a) - Vq) := by
  ring

/-- In the three-slope law, the scaled position fa/a where the middle plane meets the flat top, minus the scaled position (1 − fa)/(1 − a) where it meets the plane of slope 1, equals (fa − a)/(a·(1 − a)). -/
theorem middle_facet_signed_scaled_width (a fa : ℝ) (ha : 0 < a) (hfa : 0 < fa) (hne : 1 - a ≠ 0) (hne1 : a * (1 - a) ≠ 0) :
    fa / a - (1 - fa) / (1 - a) = (fa - a) / (a * (1 - a)) := by
  field_simp
  ring

end PlanesAndEdgesInTheShoulder
